import Mathlib

/-!
# Bias and variance of the Jarzynski estimator for Gaussian work, and a spring model of a pull

The Jarzynski estimator obtains a free-energy difference ΔF from the works W of N independent pulls, with β = 1/(k_BT). The weight X = exp(−β(W−ΔF)) has mean 1, variance v and third central moment μ₃. Taken as given: for large N, β·bias ≈ v/(2N) + (3v²/4−μ₃/3)/N² and β²·variance ≈ v/N + (5v²/2−μ₃)/N² for this estimator; Gaussian work has ⟨X³⟩ = (1+v)³.

In a model pull, a molecule at height z is attracted to a surface by a constant force of magnitude ff. It is held by a spring of stiffness kk anchored at lam = uu·t (speed uu, time t). Its energy is U = ff·z + kk·(z−lam)²/2. The motion is overdamped, with friction coefficient gg and zero-mean noise, so the mean of the shifted coordinate x = z−lam+ff/kk obeys gg·d⟨x⟩/dt = −kk·⟨x⟩−gg·uu.
-/

open Real

namespace BiasAndVarianceOfTheJarzynski

/-- For Gaussian work, the expression (1+v)³ − 3(1+v) + 2 for the third central moment μ₃ of the weight equals v²(v+3). -/
theorem gaussian_weight_third_central_moment (v : ℝ) (hv : 0 < v) :
    (1 + v) ^ 3 - 3 * (1 + v) + 2 = v ^ 2 * (v + 3) := by
  ring

/-- With μ₃ = v²(v+3), the 1/N² coefficient 3v²/4 − μ₃/3 of β times the bias equals the leading coefficient v/2 multiplied by −v(3+4v)/6. -/
theorem gaussian_bias_second_order_coefficient (v : ℝ) (hv : 0 < v) :
    3 * v ^ 2 / 4 - v ^ 2 * (v + 3) / 3 = (-(v / 2)) * v * (3 + 4 * v) / 6 := by
  ring

/-- With μ₃ = v²(v+3), the 1/N² coefficient 5v²/2 − μ₃ of β² times the estimator's variance equals the leading coefficient v multiplied by −v(1+2v)/2. -/
theorem gaussian_variance_second_order_coefficient (v : ℝ) (hv : 0 < v) :
    5 * v ^ 2 / 2 - v ^ 2 * (v + 3) = (-v) * v * (1 + 2 * v) / 2 := by
  ring

/-- In the shifted coordinate x = z − lam + ff/kk, the energy of the pulled molecule is U = kk·x²/2 + ff·lam − ff²/(2·kk). -/
theorem energy_in_shifted_coordinate (z kk ff lam : ℝ) (hkk : 0 < kk) (hff : 0 < ff) (hlam : 0 < lam) :
    ff * z + kk * (z - lam) ^ 2 / 2 = kk * (z - lam + ff / kk) ^ 2 / 2 + ff * lam - ff ^ 2 / (2 * kk) := by
  field_simp
  ring

/-- At fixed height z, the derivative of the energy U with respect to the anchor position lam is ff − kk·x, where x = z − lam + ff/kk. -/
theorem energy_derivative_with_respect_to_anchor (z kk ff lam : ℝ) (hkk : 0 < kk) (hff : 0 < ff) (hlam : 0 < lam) :
    deriv (fun lam ↦ ff * z + kk * (z - lam) ^ 2 / 2) lam = ff - kk * (z - lam + ff / kk) := by
  have hder : HasDerivAt (fun lam ↦ ff * z + kk * (z - lam) ^ 2 / 2) _ lam :=
    (((((hasDerivAt_id' _).const_sub z).fun_pow 2).const_mul kk).div_const 2).const_add (ff * z)
  rw [hder.deriv]
  field_simp
  ring

/-- For t > 0, the function ⟨x⟩(t) = −uu·(gg/kk)·(1 − exp(−t·kk/gg)) satisfies the averaged equation of motion gg·d⟨x⟩/dt = −kk·⟨x⟩ − gg·uu. -/
theorem mean_shifted_coordinate_solves_averaged_langevin_equation (t gg kk uu : ℝ) (ht : 0 < t) (hgg : 0 < gg) (hkk : 0 < kk) (huu : 0 < uu) :
    gg * deriv (fun t ↦ (-uu) * (gg / kk) * (1 - exp ((-t) * kk / gg))) t = kk * uu * (gg / kk) * (1 - exp ((-t) * kk / gg)) - gg * uu := by
  have hder : HasDerivAt (fun t ↦ (-uu) * (gg / kk) * (1 - exp ((-t) * kk / gg))) _ t :=
    ((((hasDerivAt_id' _).fun_neg.mul_const kk).div_const gg).exp.const_sub 1).const_mul ((-uu) * (gg / kk))
  rw [hder.deriv]
  field_simp
  ring

end BiasAndVarianceOfTheJarzynski
